import Mathlib

/-!
# Surface energy of an electrode at fixed potential

A metal slab faces a flat counter electrode across a vacuum gap, and a voltage source holds its electrode potential v. This is minus the Fermi energy divided by the elementary charge, with energy zero for an electron at rest in the vacuum just in front of the counter electrode. The slab's excess charge per area, s, lies in a plane at the fixed distance gap from the counter electrode. The capacitance per area, cc, is constant and equals ep/gap, where ep is the vacuum permittivity.

A single surface phase has potential of zero charge v0 and neutral surface energy g1. Two phases with the same cc have potentials of zero charge v1, v2 and neutral surface energies g1, g2. Phase 2 has the additional dipole moment p per area relative to phase 1, positive when pointing out of the slab. The grand-canonical surface energy is g1 − cc (v − v0)²/2, and likewise for each phase.
-/

open Real

namespace SurfaceEnergyOfAnElectrodeAt

/-- The surface energy at charge s, minus v times s for the source, equals a square term in s plus the grand-canonical surface energy. -/
theorem energy_with_source_complete_square (v v0 cc g1 s : ℝ) (hv : 0 < v) (hv0 : 0 < v0) (hcc : 0 < cc) (hg1 : 0 < g1) :
    g1 + v0 * s + s ^ 2 / (2 * cc) - v * s = g1 + (s - cc * (v - v0)) ^ 2 / (2 * cc) - cc * (v - v0) ^ 2 / 2 := by
  field_simp
  ring

/-- Minus the derivative of the grand-canonical surface energy with respect to the potential is the charge per area cc (v − v0). -/
theorem neg_deriv_grand_canonical_energy_eq_charge (v v0 cc g1 : ℝ) (hv : 0 < v) (hv0 : 0 < v0) (hcc : 0 < cc) (hg1 : 0 < g1) :
    -deriv (fun v ↦ g1 - cc * (v - v0) ^ 2 / 2) v = cc * (v - v0) := by
  have hder : HasDerivAt (fun v ↦ g1 - cc * (v - v0) ^ 2 / 2) _ v :=
    (((((hasDerivAt_id' _).sub_const v0).fun_pow 2).const_mul cc).div_const 2).const_sub g1
  rw [hder.deriv]
  ring

/-- The difference of the grand-canonical surface energies of two phases with equal capacitance is linear in the potential. At the mean of the two potentials of zero charge it equals the difference of the neutral surface energies. -/
theorem phase_energy_difference_linear_in_potential (v v1 v2 cc g1 g2 : ℝ) (hv : 0 < v) (hv1 : 0 < v1) (hv2 : 0 < v2) (hcc : 0 < cc)
    (hg1 : 0 < g1) (hg2 : 0 < g2) :
    g2 - cc * (v - v2) ^ 2 / 2 - (g1 - cc * (v - v1) ^ 2 / 2) = g2 - g1 + cc * (v2 - v1) * (v - (v1 + v2) / 2) := by
  ring

/-- The derivative of the difference of the grand-canonical surface energies (phase 2 minus phase 1) with respect to the potential is the capacitance per area times the difference of the potentials of zero charge. -/
theorem deriv_phase_energy_difference (v v1 v2 cc g1 g2 : ℝ) (hv : 0 < v) (hv1 : 0 < v1) (hv2 : 0 < v2) (hcc : 0 < cc)
    (hg1 : 0 < g1) (hg2 : 0 < g2) :
    deriv (fun v ↦ g2 - cc * (v - v2) ^ 2 / 2 - (g1 - cc * (v - v1) ^ 2 / 2)) v = cc * (v2 - v1) := by
  have hder : HasDerivAt (fun v ↦ g2 - cc * (v - v2) ^ 2 / 2 - (g1 - cc * (v - v1) ^ 2 / 2)) _ v :=
    ((((((hasDerivAt_id' _).sub_const v2).fun_pow 2).const_mul cc).div_const 2).const_sub g2).fun_sub ((((((hasDerivAt_id' _).sub_const v1).fun_pow 2).const_mul cc).div_const 2).const_sub g1)
  rw [hder.deriv]
  ring

/-- At the charge per area cc (v − v0), the charging part of the surface energy, without the source term, equals cc (v² − v0²)/2. -/
theorem charging_energy_in_terms_of_potential (v v0 cc : ℝ) (hv : 0 < v) (hv0 : 0 < v0) (hcc : 0 < cc) :
    v0 * cc * (v - v0) + (cc * (v - v0)) ^ 2 / (2 * cc) = cc * (v ^ 2 - v0 ^ 2) / 2 := by
  field_simp
  ring

/-- With −p/ep as the difference of the potentials of zero charge, the potential-dependent term of the energy difference between the phases equals −p times the mean of their two gap fields. The last summand on the right is zero. -/
theorem potential_term_eq_dipole_in_mean_field (v v1 v2 ep gap p : ℝ) (hv : 0 < v) (hv1 : 0 < v1) (hv2 : 0 < v2) (hep : 0 < ep)
    (hgap : 0 < gap) :
    ep / gap * ((-p) / ep) * (v - (v1 + v2) / 2) = (-p) * ((v - v1) / gap + (v - v2) / gap) / 2 + ep / gap * ((-p) / ep) * 0 := by
  field_simp
  ring

end SurfaceEnergyOfAnElectrodeAt
